import Mathlib

/-!
# Gel point of a mixed-cation sol with chelated sites

Cations in a sol bond by pairwise condensation of free sites. All free sites are equally reactive, no loops form, and chelation blocks sites beforehand. The conversion a is the fraction of free sites that have reacted.

Before chelation, Sm is the mean number of free sites per cation and Dm is the mean of k(k − 1), where k is a cation's number of free sites. One species has mole fraction n and f free sites; a fraction x of it loses one site each by chelation. The gel point, the conversion above which a gel exists, is then (Sm − nx)/(Dm − 2(f − 1)nx).

In a sol of two-site and three-site cations, q is the share of free sites on three-site cations. The probability u that the branch starting at a free site is finite satisfies u = 1 − a + a(qu² + (1 − q)u).
-/

open Real

namespace GelPointOfAMixedCation

/-- For positive x, n, f, Sm and Dm and a nonzero denominator, the derivative of the gel point (Sm − nx)/(Dm − 2(f − 1)nx) with respect to the chelated fraction x is n(2(f − 1)Sm − Dm)/(Dm − 2(f − 1)nx)². -/
theorem gel_point_derivative_wrt_chelated_fraction (x n f Sm Dm : ℝ) (hx : 0 < x) (hn : 0 < n) (hf : 0 < f) (hSm : 0 < Sm) (hDm : 0 < Dm)
    (hne : Dm - 2 * (f - 1) * n * x ≠ 0) (hne1 : (Dm - 2 * (f - 1) * n * x) ^ 2 ≠ 0) :
    deriv (fun x ↦ (Sm - n * x) / (Dm - 2 * (f - 1) * n * x)) x = n * (2 * (f - 1) * Sm - Dm) / (Dm - 2 * (f - 1) * n * x) ^ 2 := by
  have hder : HasDerivAt (fun x ↦ (Sm - n * x) / (Dm - 2 * (f - 1) * n * x)) _ x :=
    (((hasDerivAt_id' _).const_mul n).const_sub Sm).fun_div (((hasDerivAt_id' _).const_mul (2 * (f - 1) * n)).const_sub Dm) hne
  rw [hder.deriv]
  ring

/-- For positive a, u and q, the difference 1 − a + a(qu² + (1 − q)u) − u between the two sides of the finite-branch equation for two-site and three-site cations factors as (u − 1)(aqu − (1 − a)). -/
theorem finite_branch_equation_factorization (a u q : ℝ) (ha : 0 < a) (hu : 0 < u) (hq : 0 < q) :
    (u - 1) * (a * q * u - (1 - a)) = 1 - a + a * (q * u ^ 2 + (1 - q) * u) - u := by
  ring

end GelPointOfAMixedCation
